import Mathlib

/-!
# Second RPA and its subtraction in a two-state model of the Be valence shell

Second RPA (SRPA) is applied to a model of Be (ħ=1) with one single excitation, 2s3d ¹D, and one double excitation, 2p² ¹D, of a Hartree–Fock 2s² reference. Here a and d are their respective diagonal energies above the reference, v their coupling, b the RPA B-matrix element, f the quadrupole matrix element between reference and single, and w the frequency; all are taken positive.

The following expressions are premises. The squared SRPA excitation energies are the eigenvalues of KP, where K=[[a−b,v],[v,d]] and P=[[a+b,v],[v,d]]. With sg=v²/d, KP has trace Tt=a²−b²+d²+2v² and determinant Dt=d²(a+b−sg)(a−b−sg). O2=a²−b² is the squared RPA excitation energy. The polarisability is α(w)=2f²[d²(a−b−sg)−(a−b)w²]/(w⁴−Tt·w²+Dt). Folding away the double gives the kernel A(w)=a+v²/(w−d), whose static value is a−sg. The subtraction removes the zero-frequency value of the added term.
-/

open Real

namespace SecondRpaAndItsSubtractionIn

/-- The discriminant Tt² − 4·Dt of the quadratic equation for the squared SRPA excitation energies equals (O2 − d²)² + 4v²((a + d)² − b²). -/
theorem srpa_discriminant_eq (a b d v sg Dt O2 Tt : ℝ) (ha : 0 < a) (hb : 0 < b) (hd : 0 < d) (hv : 0 < v)
    (esg : sg = v ^ 2 / d) (eDt : Dt = d ^ 2 * (a + b - sg) * (a - b - sg))
    (eO2 : O2 = a ^ 2 - b ^ 2) (eTt : Tt = a ^ 2 - b ^ 2 + d ^ 2 + 2 * v ^ 2) :
    Tt ^ 2 - 4 * Dt = (O2 - d ^ 2) ^ 2 + 4 * v ^ 2 * ((a + d) ^ 2 - b ^ 2) := by
  subst eTt eO2 eDt esg
  field_simp
  ring

/-- At coupling v = 0, and at frequencies where the denominators do not vanish, the SRPA polarisability reduces to the one-pole RPA form 2f²(a − b)/(O2 − w²). -/
theorem polarisability_at_zero_coupling_eq_rpa (a b d w f O2 : ℝ) (ha : 0 < a) (hb : 0 < b) (hd : 0 < d) (hw : 0 < w) (hf : 0 < f)
    (hne : w ^ 4 - (a ^ 2 - b ^ 2 + d ^ 2 + 2 * 0 ^ 2) * w ^ 2 + d ^ 2 * (a + b - 0 ^ 2 / d) * (a - b - 0 ^ 2 / d) ≠ 0)
    (hne1 : O2 - w ^ 2 ≠ 0) (eO2 : O2 = a ^ 2 - b ^ 2) :
    2 * f ^ 2 * (d ^ 2 * (a - b - 0 ^ 2 / d) - (a - b) * w ^ 2) / (w ^ 4 - (a ^ 2 - b ^ 2 + d ^ 2 + 2 * 0 ^ 2) * w ^ 2 + d ^ 2 * (a + b - 0 ^ 2 / d) * (a - b - 0 ^ 2 / d)) = 2 * f ^ 2 * (a - b) / (O2 - w ^ 2) := by
  subst eO2
  grind

/-- For w ≠ d, subtracting the zero-frequency value of the term v²/(w − d) from the folded kernel a + v²/(w − d) gives a + sg·w/(w − d). -/
theorem subtracted_kernel_closed_form (a d v w sg : ℝ) (ha : 0 < a) (hd : 0 < d) (hv : 0 < v) (hw : 0 < w) (hne : w - d ≠ 0)
    (hne1 : 0 - d ≠ 0) (esg : sg = v ^ 2 / d) :
    a + v ^ 2 / (w - d) - v ^ 2 / (0 - d) = a + sg * w / (w - d) := by
  subst esg
  field_simp
  ring

end SecondRpaAndItsSubtractionIn
